import Mathlib

/-!
# Straight tracks blocked by random vias: measurement variances and scaling

Vias with Poisson-distributed centres, of areal density n, obstruct parallel wiring tracks. Each has a keep-out rectangle of total width ds across the tracks and total length aa along them. A straight segment of length xs is free with probability exp(−u), where u = λ(xs + aa) and λ = n·ds is the loss rate per unit length.

The free fraction Ps is measured on independent test segments, so its variance is binomial. Rounding it in steps of qs adds an independent variance qs²/12. The exponent is estimated as −ln Ps, and errors are propagated to first order.

In the two variance theorems, ns is the number of test segments. In the scaling theorem, ns is instead the via density n, and kap is the factor by which the whole via pattern is scaled.
-/

open Real

namespace StraightTracksBlockedByRandomVias

/-- The squared derivative of −ln Ps with respect to Ps, times the binomial plus rounding variance of Ps, equals (1 − Ps)/(ns·Ps) + qs²/(12·Ps²). This is the first-order variance of the measured exponent. -/
theorem variance_of_neg_log_free_fraction (ns qs Ps : ℝ) (hns : 0 < ns) (hqs : 0 < qs) (hPs : 0 < Ps) :
    (deriv (fun Ps ↦ -log Ps) Ps) ^ 2 * (Ps * (1 - Ps) / ns + qs ^ 2 / 12) = (1 - Ps) / (ns * Ps) + qs ^ 2 / (12 * Ps ^ 2) := by
  have hder : HasDerivAt (fun Ps ↦ -log Ps) _ Ps :=
    ((hasDerivAt_id' _).log (by positivity)).fun_neg
  rw [hder.deriv]
  field_simp

/-- For an unrounded free fraction exp(−u), the first-order variance of the exponent divided by u² equals (exp(u) − 1)/(ns·u²). This is the relative variance of the loss rate when aa is known and all ns segments have the same length. -/
theorem relative_variance_of_loss_rate_at_one_length (ns u : ℝ) (hns : 0 < ns) (hu : 0 < u) :
    (1 - exp (-u)) / (ns * exp (-u)) / u ^ 2 = (exp u - 1) / (ns * u ^ 2) := by
  simp only [Real.exp_add, Real.exp_sub, Real.exp_neg]
  field_simp

/-- Replacing the via density ns by ns/kap² and the keep-out dimensions by kap·ds and kap·aa, at fixed segment length xs, gives the exponent ns·ds·(xs/kap + aa). This is the exponent of the original pattern for a segment of length xs/kap. -/
theorem blocking_exponent_under_pattern_scaling (ns ds xs kap aa : ℝ) (hns : 0 < ns) (hds : 0 < ds) (hxs : 0 < xs) (hkap : 0 < kap)
    (haa : 0 < aa) :
    ns / kap ^ 2 * (kap * ds) * (xs + kap * aa) = ns * ds * (xs / kap + aa) := by
  field_simp

end StraightTracksBlockedByRandomVias
